import Mathlib

/-!
# Fock's projection and the momentum densities of filled K and L shells

Nonrelativistic, noninteracting electrons of mass mₑ are bound with energy E < 0 to a fixed point charge Ze. Here p and pp are the magnitudes of two momenta, t is the cosine of the angle between them, p0 = √(−2mₑE), and P = Zħ/a₀, with a₀ the Bohr radius; p, pp, p0 and P are positive.

Fock's stereographic projection maps a momentum of magnitude p to a four-dimensional vector u with component 2·p0·p/(p² + p0²) along the momentum and fourth component (p0² − p²)/(p² + p0²). The second momentum has the image u′.

It is taken as given that shell n has p0 = P/n and, when filled with 2n² electrons, the momentum density 2·8n²·p0⁵/(π²(p² + p0²)⁴), where the factor 2 counts spin. The K shell has n = 1 and the L shell n = 2.
-/

open Real

namespace FockSProjectionAndTheMomentum

/-- The squares of the component of u along the momentum and of its fourth component add up to 1, so u lies on the unit sphere. -/
theorem fock_projection_lies_on_unit_sphere (p p0 : ℝ) (hp : 0 < p) (hp0 : 0 < p0) :
    (2 * p0 * p / (p ^ 2 + p0 ^ 2)) ^ 2 + ((p0 ^ 2 - p ^ 2) / (p ^ 2 + p0 ^ 2)) ^ 2 = 1 := by
  field_simp
  ring

/-- The squared chord distance 2 − 2u·u′ between the images of two momenta equals the squared distance between the momenta, p² + pp² − 2·p·pp·t, times 4·p0²/((p² + p0²)(pp² + p0²)). -/
theorem squared_chord_distance_of_projected_momenta (p pp p0 t : ℝ) (hp : 0 < p) (hpp : 0 < pp) (hp0 : 0 < p0) :
    2 - 2 * (4 * p0 ^ 2 * p * pp * t + (p0 ^ 2 - p ^ 2) * (p0 ^ 2 - pp ^ 2)) / ((p ^ 2 + p0 ^ 2) * (pp ^ 2 + p0 ^ 2)) = 4 * p0 ^ 2 * (p ^ 2 + pp ^ 2 - 2 * p * pp * t) / ((p ^ 2 + p0 ^ 2) * (pp ^ 2 + p0 ^ 2)) := by
  field_simp
  ring

end FockSProjectionAndTheMomentum
